import Mathlib

/-!
# Two geometric steps for the tunnelling width of hydrogen in a static electric field

An electron bound to a fixed proton at the origin escapes toward negative z in a uniform field along +z.

In the first theorem, s = −z and y is a Cartesian coordinate transverse to the field. In the plane x = 0 the distance from the proton is r = √(y² + s²). Its transverse derivative enters the transverse kinetic energy of the ground state exp(−r).

In the second theorem, xi and et are the parabolic coordinates ξ = r + z and η = r − z. The distance from the field axis is ρ = √(ξη), and z = (ξ − η)/2. With azimuth φ, the squared scale factors are taken as h_ξ² = (∂ρ/∂ξ)² + 1/4, h_η² = (∂ρ/∂η)² + 1/4 and h_φ² = ξη. They enter the probability current through a surface of constant η, which gives the width.
-/

open Real

namespace TwoGeometricStepsForTheTunnelling

/-- For y > 0 and s > 0, the distance r = √(y² + s²) from the proton satisfies (∂r/∂y) r = y, with the derivative taken at fixed s. -/
theorem radius_times_transverse_derivative_eq_coordinate (y s : ℝ) (hy : 0 < y) (hs : 0 < s) :
    deriv (fun y ↦ √(y ^ 2 + s ^ 2)) y * √(y ^ 2 + s ^ 2) = y := by
  have hder : HasDerivAt (fun y ↦ √(y ^ 2 + s ^ 2)) _ y :=
    (((hasDerivAt_id' _).fun_pow 2).add_const (s ^ 2)).sqrt (by positivity)
  rw [hder.deriv]
  field_simp
  ring

/-- For ξ > 0, η > 0 and h_η² ≠ 0, the squared scale factors of the parabolic coordinates satisfy h_ξ² h_φ²/h_η² = η². -/
theorem parabolic_scale_factor_ratio_squared_eq_eta_squared (xi et : ℝ) (hxi : 0 < xi) (het : 0 < et)
    (hne : (deriv (fun et ↦ √(xi * et)) et) ^ 2 + 1 / 4 ≠ 0) :
    ((deriv (fun xi ↦ √(xi * et)) xi) ^ 2 + 1 / 4) * xi * et / ((deriv (fun et ↦ √(xi * et)) et) ^ 2 + 1 / 4) = et ^ 2 := by
  have hder1 : HasDerivAt (fun xi ↦ √(xi * et)) _ xi :=
    ((hasDerivAt_id' _).mul_const et).sqrt (by positivity)
  have hder2 : HasDerivAt (fun et ↦ √(xi * et)) _ et :=
    ((hasDerivAt_id' _).const_mul xi).sqrt (by positivity)
  rw [hder1.deriv, hder2.deriv]
  field_simp
  rw [Real.sq_sqrt (by positivity)]
  ring

end TwoGeometricStepsForTheTunnelling
